import Mathlib

/-!
# Four-point bending of bonded beams with an interface crack

Two bonded, linear elastic Euler–Bernoulli beams of width bv and plane-strain modulus Ev = E/(1−ν²) undergo four-point bending. The outer pins are Lv apart; the inner pins, lv apart, each apply p/2 and, when centered, lie sv from the nearer outer pin. The tension-side beam (thickness t1) is notched through at midspan; the other (thickness t2, second moment of area Ji) is intact. Equal beams each have thickness dv. An interface crack extends av to each side of the notch, between the inner pins; gv is the bond energy per area. The inner-pin displacement is y, the compliance Cs = y/p. The compliance formula and the energy release rate G = 3p²sv²/(2·Ev·bv²)·[1/t2³ − 1/(t1+t2)³] are premises. With both inner pins shifted ev rightward, RA is the left support reaction and Mx the bending moment at distance x right of the notch.
-/

open Real

namespace FourPointBendingOfBondedBeams

/-- For equal beams, the energy release rate at the load (4·bv/sv)·√(Ev·gv·dv³/21) equals the bond energy gv. -/
theorem energy_release_rate_at_critical_load_eq_bond_energy (sv bv dv Ev gv : ℝ) (hsv : 0 < sv) (hbv : 0 < bv) (hdv : 0 < dv) (hEv : 0 < Ev)
    (hgv : 0 < gv) :
    3 * (4 * bv / sv * √(Ev * gv * dv ^ 3 / 21)) ^ 2 * sv ^ 2 / (2 * Ev * bv ^ 2) * (1 / dv ^ 3 - 1 / (dv + dv) ^ 3) = gv := by
  field_simp
  rw [Real.sq_sqrt (by positivity)]
  ring

/-- For equal beams with compliance Cs = 3sv²/(8·Ev·bv·dv³)·(14av + lv + 2sv/3), minus the derivative of the stored energy y²/(2Cs) with respect to av at fixed displacement y, divided by 2bv, equals 21(y/Cs)²sv²/(16·Ev·bv²·dv³). This is the energy release rate at the load y/Cs. -/
theorem energy_release_rate_at_fixed_displacement (y sv bv dv av lv Ev Cs : ℝ) (hy : 0 < y) (hsv : 0 < sv) (hbv : 0 < bv) (hdv : 0 < dv)
    (hav : 0 < av) (hlv : 0 < lv) (hEv : 0 < Ev)
    (eCs : Cs = 3 * sv ^ 2 / (8 * Ev * bv * dv ^ 3) * (14 * av + lv + 2 * sv / 3)) :
    (-deriv (fun av ↦ y ^ 2 / (2 * (3 * sv ^ 2 / (8 * Ev * bv * dv ^ 3) * (14 * av + lv + 2 * sv / 3)))) av) / (2 * bv) = 21 * (y / Cs) ^ 2 * sv ^ 2 / (16 * Ev * bv ^ 2 * dv ^ 3) := by
  subst eCs
  have hder : HasDerivAt (fun av ↦ y ^ 2 / (2 * (3 * sv ^ 2 / (8 * Ev * bv * dv ^ 3) * (14 * av + lv + 2 * sv / 3)))) _ av :=
    (hasDerivAt_const _ (y ^ 2)).fun_div ((((((hasDerivAt_id' _).const_mul 14).add_const lv).add_const (2 * sv / 3)).const_mul (3 * sv ^ 2 / (8 * Ev * bv * dv ^ 3))).const_mul 2) (by positivity)
  rw [hder.deriv]
  field_simp
  ring

/-- In the cracked section, where the intact beam alone carries the moment p·sv/2, the bending stress at distance t2/2 from its neutral axis is 3p·sv/(bv·t2²), given Ji = bv·t2³/12. -/
theorem peak_bending_stress_of_intact_beam (p sv bv t2 Ji : ℝ) (hp : 0 < p) (hsv : 0 < sv) (hbv : 0 < bv) (ht2 : 0 < t2)
    (eJi : Ji = bv * t2 ^ 3 / 12) :
    p * sv / 2 * (t2 / 2) / Ji = 3 * p * sv / (bv * t2 ^ 2) := by
  subst eJi
  field_simp
  ring

/-- At fixed load and fixed thickness of the intact beam, the relative sensitivity (t1/G)·∂G/∂t1 of the energy release rate to the thickness of the notched beam is 3/14 when both beams have thickness dv. -/
theorem relative_sensitivity_of_release_rate_to_notched_thickness (p sv bv dv Ev : ℝ) (hp : 0 < p) (hsv : 0 < sv) (hbv : 0 < bv) (hdv : 0 < dv)
    (hEv : 0 < Ev)
    (hne : 3 * p ^ 2 * sv ^ 2 / (2 * Ev * bv ^ 2) * (1 / dv ^ 3 - 1 / (dv + dv) ^ 3) ≠ 0) :
    dv * deriv (fun t1 ↦ 3 * p ^ 2 * sv ^ 2 / (2 * Ev * bv ^ 2) * (1 / dv ^ 3 - 1 / (t1 + dv) ^ 3)) dv / (3 * p ^ 2 * sv ^ 2 / (2 * Ev * bv ^ 2) * (1 / dv ^ 3 - 1 / (dv + dv) ^ 3)) = 3 / 14 := by
  have hder : HasDerivAt (fun t1 ↦ 3 * p ^ 2 * sv ^ 2 / (2 * Ev * bv ^ 2) * (1 / dv ^ 3 - 1 / (t1 + dv) ^ 3)) _ dv :=
    (((hasDerivAt_const _ 1).fun_div (((hasDerivAt_id' _).add_const dv).fun_pow 3) (by positivity)).const_sub (1 / dv ^ 3)).const_mul (3 * p ^ 2 * sv ^ 2 / (2 * Ev * bv ^ 2))
  rw [hder.deriv]
  field_simp
  ring

/-- With both inner pins shifted to the right by ev, the left reaction RA = p·(1/2 − ev/Lv) satisfies the moment balance about the right outer pin. -/
theorem left_reaction_balances_moments_for_shifted_pins (p sv lv ev Lv RA : ℝ) (hp : 0 < p) (hsv : 0 < sv) (hlv : 0 < lv) (hev : 0 < ev)
    (eLv : Lv = 2 * sv + lv) (eRA : RA = p * (1 / 2 - ev / Lv)) :
    RA * Lv = p / 2 * (Lv - sv - ev) + p / 2 * (sv - ev) := by
  subst eRA eLv
  field_simp
  ring

/-- Between the shifted inner pins, at a distance x > 0 to the right of the notch, the bending moment due to the left reaction and the left inner pin equals (p·sv/2)·(1 − 2·ev·x/(sv·Lv)). -/
theorem bending_moment_between_shifted_pins (x p sv lv ev Lv RA Mx : ℝ) (hx : 0 < x) (hp : 0 < p) (hsv : 0 < sv) (hlv : 0 < lv)
    (hev : 0 < ev) (eLv : Lv = 2 * sv + lv) (eRA : RA = p * (1 / 2 - ev / Lv))
    (eMx : Mx = RA * (x + Lv / 2) - p / 2 * (x + lv / 2 - ev)) :
    Mx = p * sv / 2 * (1 - 2 * ev * x / (sv * Lv)) := by
  subst eMx eRA eLv
  field_simp
  ring

end FourPointBendingOfBondedBeams
